import Mathlib

/-!
# Quarter-point element edge at a crack tip

A straight edge of a quadratic finite element, of length L, starts at a crack tip. Its natural coordinate s runs from −1 at the tip to 1 at the far end, and eta = (1 + s)/2. N2 and N3 are the shape functions of the midside node and the far node; they interpolate both position and displacement. The midside node lies at distance L/4 from the tip or, when misplaced, at (1 + ep)L/4, so ep is four times its outward shift divided by L. r is the distance from the tip along the edge. A1, A2 and A3 are the coefficients of √(r/L), r/L and (r/L)^(3/2) in a displacement that is zero at the tip. For a crack of length 2a in an infinite elastic plane under equibiaxial tension, the displacement along the line ahead of the tip is proportional to √(2ar + r²).
-/

open Real

namespace QuarterPointElementEdgeAtA

/-- With the midside node at the quarter point, the interpolated distance from the crack tip is L(1 + s)²/4. -/
theorem quarter_point_position_eq_square (s L N2 N3 : ℝ) (hL : 0 < L) (eN2 : N2 = 1 - s ^ 2) (eN3 : N3 = s * (s + 1) / 2) :
    L * (N2 / 4 + N3) = L * (1 + s) ^ 2 / 4 := by
  subst eN3 eN2
  ring

/-- Four times the displacement at the quarter point minus the displacement at the far end equals A1 − A3/2. -/
theorem sampled_sqrt_coefficient_eq (A1 A2 A3 : ℝ) :
    4 * (A1 / 2 + A2 / 4 + A3 / 8) - (A1 + A2 + A3) = A1 - A3 / 2 := by
  ring

/-- Ahead of the crack tip, the derivative of the displacement profile √(2ar + r²) with respect to r is (a + r)/√(2ar + r²). -/
theorem deriv_displacement_profile_ahead_of_crack (r a : ℝ) (hr : 0 < r) (ha : 0 < a) :
    deriv (fun r ↦ √(2 * a * r + r ^ 2)) r = (a + r) / √(2 * a * r + r ^ 2) := by
  have hder : HasDerivAt (fun r ↦ √(2 * a * r + r ^ 2)) _ r :=
    (((hasDerivAt_id' _).const_mul (2 * a)).fun_add ((hasDerivAt_id' _).fun_pow 2)).sqrt (by positivity)
  rw [hder.deriv]
  ring

/-- With the midside node shifted outward from the quarter point, the interpolated distance from the tip, divided by L, is ep·eta + (1 − ep)·eta². -/
theorem shifted_node_position_eq_quadratic (eta ep : ℝ) (heta : 0 < eta) (hep : 0 < ep) :
    (1 - (2 * eta - 1) ^ 2) * (1 + ep) / 4 + (2 * eta - 1) * (2 * eta - 1 + 1) / 2 = ep * eta + (1 - ep) * eta ^ 2 := by
  ring

/-- For an outward shift with ep ≠ 1, adding ep²/(4(1 − ep)) to the relative distance ep·eta + (1 − ep)·eta² gives 1 − ep times the square of eta + ep/(2(1 − ep)). -/
theorem shifted_node_position_complete_square (eta ep : ℝ) (heta : 0 < eta) (hep : 0 < ep) (hne : 4 * (1 - ep) ≠ 0)
    (hne1 : 2 * (1 - ep) ≠ 0) :
    ep * eta + (1 - ep) * eta ^ 2 + ep ^ 2 / (4 * (1 - ep)) = (1 - ep) * (eta + ep / (2 * (1 - ep))) ^ 2 := by
  grind

end QuarterPointElementEdgeAtA
